import Mathlib

/-!
# Adhesive traction and equilibrium gap of two elastic films

Two elastic films with flat, parallel surfaces attract each other across a gap. Their outer faces are held by rigid backings. The adhesion energy per area is assumed to be −w (1 + d/s) exp(−d/s), where d is the separation measured from the equilibrium spacing of the joined interface, w is the work of separation per area and s is the decay length of the adhesion. The films respond linearly, like two springs in series with combined stiffness k per area.

In scaled form, x = d/s is the gap and p = k s²/w is the stiffness. D is the gap that the same backing positions would give with unstrained films. Balance of the elastic and adhesive tractions gives D/s = x + x exp(−x)/p.
-/

open Real

namespace AdhesiveTractionAndEquilibriumGapOf

/-- The derivative of the adhesion energy per area with respect to the separation d is the attractive traction (w d/s²) exp(−d/s). -/
theorem deriv_adhesion_energy_eq_traction (w s d : ℝ) (hw : 0 < w) (hs : 0 < s) (hd : 0 < d) :
    deriv (fun d ↦ (-w) * (1 + d / s) * exp ((-d) / s)) d = w * d / s ^ 2 * exp ((-d) / s) := by
  have hder : HasDerivAt (fun d ↦ (-w) * (1 + d / s) * exp ((-d) / s)) _ d :=
    ((((hasDerivAt_id' _).div_const s).const_add 1).const_mul (-w)).fun_mul ((hasDerivAt_id' _).fun_neg.div_const s).exp
  rw [hder.deriv]
  ring

/-- The derivative of the scaled unstrained gap D/s = x + x exp(−x)/p with respect to the scaled gap x, at fixed stiffness p, is 1 − (x − 1) exp(−x)/p. -/
theorem deriv_scaled_unstrained_gap (x p : ℝ) (hx : 0 < x) (hp : 0 < p) :
    deriv (fun x ↦ x + x * exp (-x) / p) x = 1 - (x - 1) * exp (-x) / p := by
  have hder : HasDerivAt (fun x ↦ x + x * exp (-x) / p) _ x :=
    (hasDerivAt_id' _).fun_add (((hasDerivAt_id' _).fun_mul (hasDerivAt_id' _).fun_neg.exp).div_const p)
  rw [hder.deriv]
  ring

/-- If the scaled stiffness p has the value (x − 1) exp(−x), the scaled unstrained gap D/s = x + x exp(−x)/p equals x²/(x − 1). -/
theorem scaled_unstrained_gap_at_critical_stiffness (x : ℝ) (hx : 0 < x) (hne : (x - 1) * exp (-x) ≠ 0) (hne1 : x - 1 ≠ 0) :
    x + x * exp (-x) / ((x - 1) * exp (-x)) = x ^ 2 / (x - 1) := by
  field_simp
  ring

end AdhesiveTractionAndEquilibriumGapOf
